import Mathlib

/-!
# Adatom density and step current in step-flow growth with adatom loss

A miscut crystal surface has equally spaced steps separated by terraces of width ell. Dilute adatoms are deposited at the rate f per unit area, diffuse with coefficient dif, and are removed by desorption and chlorine etching with lifetime tt = lam²/dif, where lam is the diffusion length. Ideal steps hold the adatom density at its equilibrium value ne. In the steady state, neglecting drift due to step motion, the density at distance x from a step (0 ≤ x ≤ ell) is

n(x) = f·tt − (f·tt − ne)·cosh((x − ell/2)/lam)/cosh s, with s = ell/(2·lam).

The theorems take this profile as given. Jx = dif·(n′(0) − n′(ell)), with ′ = d/dx, is the net number of atoms incorporated per unit step length and time. With ar the area per atom in a layer one step high, the step velocity is ar·Jx.
-/

open Real

namespace AdatomDensityAndStepCurrentIn

/-- At the step at x = 0, the adatom density profile takes the equilibrium value ne. -/
theorem density_at_terrace_start_eq_equilibrium (ell lam dif f ne : ℝ) (hell : 0 < ell) (hlam : 0 < lam) (hdif : 0 < dif) (hf : 0 < f)
    (hne : 0 < ne) :
    f * (lam ^ 2 / dif) - (f * (lam ^ 2 / dif) - ne) * (cosh ((0 - ell / 2) / lam) / cosh (ell / (2 * lam))) = ne := by
  simp only [Real.sinh_eq, Real.cosh_eq, Real.tanh_eq_sinh_div_cosh]
  field_simp
  ring

/-- At the step at x = ell, the adatom density profile takes the equilibrium value ne. -/
theorem density_at_terrace_end_eq_equilibrium (ell lam dif f ne : ℝ) (hell : 0 < ell) (hlam : 0 < lam) (hdif : 0 < dif) (hf : 0 < f)
    (hne : 0 < ne) :
    f * (lam ^ 2 / dif) - (f * (lam ^ 2 / dif) - ne) * (cosh ((ell - ell / 2) / lam) / cosh (ell / (2 * lam))) = ne := by
  field_simp
  ring

/-- In the middle of the terrace, x = ell/2, the adatom density is f·tt − (f·tt − ne)/cosh s, where s = ell/(2·lam). -/
theorem density_at_mid_terrace (ell lam dif f ne tt : ℝ) (hell : 0 < ell) (hlam : 0 < lam) (hdif : 0 < dif) (hf : 0 < f)
    (hne : 0 < ne) (ett : tt = lam ^ 2 / dif) :
    f * (lam ^ 2 / dif) - (f * (lam ^ 2 / dif) - ne) * (cosh ((ell / 2 - ell / 2) / lam) / cosh (ell / (2 * lam))) = f * tt - (f * tt - ne) / cosh (ell / (2 * lam)) := by
  subst ett
  simp
  ring

/-- The net adatom current into a step, computed from the slopes of the density profile at the two ends of the terrace, is Jx = 2·lam·(f − ne/tt)·tanh s, where s = ell/(2·lam). -/
theorem net_current_into_step (ell lam dif f ne Jx tt : ℝ) (hell : 0 < ell) (hlam : 0 < lam) (hdif : 0 < dif)
    (hf : 0 < f) (hne : 0 < ne)
    (eJx : Jx = dif * (deriv (fun x ↦ f * (lam ^ 2 / dif) - (f * (lam ^ 2 / dif) - ne) * (cosh ((x - ell / 2) / lam) / cosh (ell / (2 * lam)))) 0 - deriv (fun x ↦ f * (lam ^ 2 / dif) - (f * (lam ^ 2 / dif) - ne) * (cosh ((x - ell / 2) / lam) / cosh (ell / (2 * lam)))) ell))
    (ett : tt = lam ^ 2 / dif) :
    Jx = 2 * lam * (f - ne / tt) * tanh (ell / (2 * lam)) := by
  subst ett eJx
  have hder1 : HasDerivAt (fun x ↦ f * (lam ^ 2 / dif) - (f * (lam ^ 2 / dif) - ne) * (cosh ((x - ell / 2) / lam) / cosh (ell / (2 * lam)))) _ 0 :=
    (((((hasDerivAt_id' _).sub_const (ell / 2)).div_const lam).cosh.div_const (cosh (ell / (2 * lam)))).const_mul (f * (lam ^ 2 / dif) - ne)).const_sub (f * (lam ^ 2 / dif))
  have hder2 : HasDerivAt (fun x ↦ f * (lam ^ 2 / dif) - (f * (lam ^ 2 / dif) - ne) * (cosh ((x - ell / 2) / lam) / cosh (ell / (2 * lam)))) _ ell :=
    (((((hasDerivAt_id' _).sub_const (ell / 2)).div_const lam).cosh.div_const (cosh (ell / (2 * lam)))).const_mul (f * (lam ^ 2 / dif) - ne)).const_sub (f * (lam ^ 2 / dif))
  rw [hder1.deriv, hder2.deriv]
  simp only [Real.sinh_eq, Real.cosh_eq, Real.tanh_eq_sinh_div_cosh]
  field_simp
  ring

/-- The Péclet number v·ell/(2·dif), evaluated with the quasi-static step velocity v = ar·Jx, equals 2·ε·s·tanh s. Here ε = ar·(f·tt − ne) is the coverage difference and s = ell/(2·lam). -/
theorem peclet_number_at_quasi_static_velocity (ell lam dif f ne ar Jx tt : ℝ) (hell : 0 < ell) (hlam : 0 < lam) (hdif : 0 < dif)
    (hf : 0 < f) (hne : 0 < ne) (har : 0 < ar)
    (eJx : Jx = dif * (deriv (fun x ↦ f * (lam ^ 2 / dif) - (f * (lam ^ 2 / dif) - ne) * (cosh ((x - ell / 2) / lam) / cosh (ell / (2 * lam)))) 0 - deriv (fun x ↦ f * (lam ^ 2 / dif) - (f * (lam ^ 2 / dif) - ne) * (cosh ((x - ell / 2) / lam) / cosh (ell / (2 * lam)))) ell))
    (ett : tt = lam ^ 2 / dif) :
    ar * Jx * ell / (2 * dif) = 2 * ar * (f * tt - ne) * (ell / (2 * lam)) * tanh (ell / (2 * lam)) := by
  subst ett eJx
  have hder1 : HasDerivAt (fun x ↦ f * (lam ^ 2 / dif) - (f * (lam ^ 2 / dif) - ne) * (cosh ((x - ell / 2) / lam) / cosh (ell / (2 * lam)))) _ 0 :=
    (((((hasDerivAt_id' _).sub_const (ell / 2)).div_const lam).cosh.div_const (cosh (ell / (2 * lam)))).const_mul (f * (lam ^ 2 / dif) - ne)).const_sub (f * (lam ^ 2 / dif))
  have hder2 : HasDerivAt (fun x ↦ f * (lam ^ 2 / dif) - (f * (lam ^ 2 / dif) - ne) * (cosh ((x - ell / 2) / lam) / cosh (ell / (2 * lam)))) _ ell :=
    (((((hasDerivAt_id' _).sub_const (ell / 2)).div_const lam).cosh.div_const (cosh (ell / (2 * lam)))).const_mul (f * (lam ^ 2 / dif) - ne)).const_sub (f * (lam ^ 2 / dif))
  rw [hder1.deriv, hder2.deriv]
  simp only [Real.sinh_eq, Real.cosh_eq, Real.tanh_eq_sinh_div_cosh]
  field_simp
  ring

end AdatomDensityAndStepCurrentIn
